import Mathlib

/-!
# Hartree–Fock interaction energy minus double counting in a two-site DFT+DMFT model

A model of a breathing distortion has two sites per cell, A and B, each with one orbital. The cell holds two electrons in a spin-symmetric state. The on-site interaction U n↑n↓ is treated in the static Hartree–Fock approximation, so a site with total occupation n has self-energy Σ = Un/2 and interaction energy Un²/4. The double-counting energy is taken to be Un(n − 1)/2 per site, and its derivative with respect to n is the double-counting potential V_DC = U(n − 1/2).

In the theorems, s is the interaction strength U and occ is the occupation n of one site, summed over spin. The variable y is the charge imbalance read from the local Green function: site A has occupation 1 + y and site B has occupation 1 − y.
-/

open Real

namespace HartreeFockInteractionEnergyMinusDouble

/-- For positive U and n, the derivative with respect to the site occupation n of the Hartree–Fock energy minus the double-counting energy, Un²/4 − Un(n − 1)/2, is −U(n − 1)/2. This is the subtracted self-energy Σ − V_DC of the site. -/
theorem deriv_site_interaction_minus_double_counting (s occ : ℝ) (hs : 0 < s) (hocc : 0 < occ) :
    deriv (fun occ ↦ s * occ ^ 2 / 4 - s * occ * (occ - 1) / 2) occ = (-s) * (occ - 1) / 2 := by
  have hder : HasDerivAt (fun occ ↦ s * occ ^ 2 / 4 - s * occ * (occ - 1) / 2) _ occ :=
    ((((hasDerivAt_id' _).fun_pow 2).const_mul s).div_const 4).fun_sub ((((hasDerivAt_id' _).const_mul s).fun_mul ((hasDerivAt_id' _).sub_const 1)).div_const 2)
  rw [hder.deriv]
  ring

/-- For positive U and imbalance y, the Hartree–Fock energy minus the double-counting energy, summed over the two sites with occupations 1 + y and 1 − y, equals U(1 − y²)/2. -/
theorem cell_interaction_minus_double_counting_eq (y s : ℝ) (hy : 0 < y) (hs : 0 < s) :
    s * ((1 + y) ^ 2 + (1 - y) ^ 2) / 4 - s * ((1 + y) * y - (1 - y) * y) / 2 = s * (1 - y ^ 2) / 2 := by
  ring

end HartreeFockInteractionEnergyMinusDouble
